import Mathlib

/-!
# Current-driven steps on vicinal Si(111): terrace flux and the inferred attachment length

An electric current drives adatoms across a stepped Si(111) surface. Premises: opaque, non-interacting steps, equal attachment coefficient k on both sides, no deposition or desorption, quasi-static adatoms, weak drift. L is the terrace width, d = D/k the attachment length (D is the diffusivity), and xi = k_BT/f the drift length, positive for a step-down force f. The adatom flux is J = D·c_eq·L/(xi·(L + 2d)), with c_eq the equilibrium adatom density.

Opposite displacements of neighbouring steps grow or decay at a rate proportional to 1/(L + 2d)². The magnitudes of the decay rates at mean step spacings b1 and b2 are p1 and p2, and rs = √(p1/p2). Then rs = (b2 + 2d)/(b1 + 2d), so the inferred attachment length is d = (b2 − rs·b1)/(2(rs − 1)). The formulas for J and the inferred d are taken as given.
-/

open Real

namespace CurrentDrivenStepsOnVicinalSi

/-- For positive L, d and xi, the derivative of the reduced flux J/(D·c_eq) = L/(xi·(L + 2d)) with respect to the terrace width L is 2d/(xi·(L + 2d)²). -/
theorem weak_drift_flux_deriv_terrace_width (L d xi : ℝ) (hL : 0 < L) (hd : 0 < d) (hxi : 0 < xi) :
    deriv (fun L ↦ L / (xi * (L + 2 * d))) L = 2 * d / (xi * (L + 2 * d) ^ 2) := by
  have hder : HasDerivAt (fun L ↦ L / (xi * (L + 2 * d))) _ L :=
    (hasDerivAt_id' _).fun_div (((hasDerivAt_id' _).add_const (2 * d)).const_mul xi) (by positivity)
  rw [hder.deriv]
  field_simp
  ring

/-- For positive rate magnitudes and spacings with rs ≠ 1, p1 times the derivative of the inferred attachment length with respect to p1, at fixed p2, b1 and b2, equals −(b2 − b1)·rs/(4(rs − 1)²). -/
theorem attachment_length_sensitivity_to_first_rate (p1 p2 b1 b2 rs : ℝ) (hp1 : 0 < p1) (hp2 : 0 < p2) (hb1 : 0 < b1) (hb2 : 0 < b2)
    (hne : 2 * (√(p1 / p2) - 1) ≠ 0) (hne1 : 4 * (rs - 1) ^ 2 ≠ 0) (ers : rs = √(p1 / p2)) :
    p1 * deriv (fun p1 ↦ (b2 - √(p1 / p2) * b1) / (2 * (√(p1 / p2) - 1))) p1 = (-(b2 - b1)) * rs / (4 * (rs - 1) ^ 2) := by
  subst ers
  have hder : HasDerivAt (fun p1 ↦ (b2 - √(p1 / p2) * b1) / (2 * (√(p1 / p2) - 1))) _ p1 :=
    (((((hasDerivAt_id' _).div_const p2).sqrt (by positivity)).mul_const b1).const_sub b2).fun_div (((((hasDerivAt_id' _).div_const p2).sqrt (by positivity)).sub_const 1).const_mul 2) hne
  rw [hder.deriv]
  grind

end CurrentDrivenStepsOnVicinalSi
